import Mathlib

/-!
# Collider of two chiral edges: a logarithmic antiderivative for anyons and the Fano factor of free electrons

Two chiral edges, u and d, meet at a point contact.

For anyons, the ground-state correlation of an incoming current with the tunnelling current involves the kernel b(t) = t/(t² + ta²), where ta is the short-time cutoff. Two tunnelling operators act a time sa apart, and tt is the time of the incoming current, measured from the earlier one.

For free electrons, incoming modes on u and d are occupied independently with probabilities fa and fb, and Tr is the probability of changing edge. The covariance covf of the outgoing occupations is taken as a premise: their mean product fa·fb minus the product of their means, (1 − Tr)fa + Tr·fb and Tr·fa + (1 − Tr)fb. The generalised Fano factor, the normalised cross-correlation of the outgoing currents, is then covf/(Tr(fa + fb)).
-/

open Real

namespace ColliderOfTwoChiralEdgesA

/-- For positive tt, sa and ta, the derivative of ½ ln[(tt² + ta²)/((tt − sa)² + ta²)] with respect to tt is the kernel difference b(tt) − b(tt − sa). -/
theorem deriv_half_log_ratio_eq_kernel_difference (tt sa ta : ℝ) (htt : 0 < tt) (hsa : 0 < sa) (hta : 0 < ta)
    (hne : (tt - sa) ^ 2 + ta ^ 2 ≠ 0) :
    deriv (fun tt ↦ log ((tt ^ 2 + ta ^ 2) / ((tt - sa) ^ 2 + ta ^ 2)) / 2) tt = tt / (tt ^ 2 + ta ^ 2) - (tt - sa) / ((tt - sa) ^ 2 + ta ^ 2) := by
  have hder : HasDerivAt (fun tt ↦ log ((tt ^ 2 + ta ^ 2) / ((tt - sa) ^ 2 + ta ^ 2)) / 2) _ tt :=
    (((((hasDerivAt_id' _).fun_pow 2).add_const (ta ^ 2)).fun_div ((((hasDerivAt_id' _).sub_const sa).fun_pow 2).add_const (ta ^ 2)) hne).log (by positivity)).div_const 2
  rw [hder.deriv]
  field_simp
  ring

/-- For free electrons, the assumed covariance of the two outgoing occupations equals −Tr(1 − Tr)(fa − fb)². -/
theorem free_electron_outgoing_covariance (fa fb Tr covf : ℝ) (hfa : 0 < fa) (hfb : 0 < fb) (hTr : 0 < Tr)
    (ecovf : covf = fa * fb - ((1 - Tr) * fa + Tr * fb) * (Tr * fa + (1 - Tr) * fb)) :
    covf = (-Tr) * (1 - Tr) * (fa - fb) ^ 2 := by
  subst ecovf
  ring

/-- With the assumed covariance, the generalised Fano factor covf/(Tr(fa + fb)) of free electrons equals −(1 − Tr)(fa + fb)x², where x = (fa − fb)/(fa + fb) is the relative imbalance of the sources. -/
theorem free_electron_fano_factor (fa fb Tr covf : ℝ) (hfa : 0 < fa) (hfb : 0 < fb) (hTr : 0 < Tr)
    (ecovf : covf = fa * fb - ((1 - Tr) * fa + Tr * fb) * (Tr * fa + (1 - Tr) * fb)) :
    covf / (Tr * (fa + fb)) = (-(1 - Tr)) * (fa + fb) * ((fa - fb) / (fa + fb)) ^ 2 := by
  subst ecovf
  field_simp
  ring

end ColliderOfTwoChiralEdgesA
